import Mathlib

/-!
# Relativistic bond shift, polarizability shift and field barrier of a hydrogen-like ion

Atomic units are used. A bond with force constant k, displaced by y, has energy k·y²/2 + g·y, where g = dE_rel/dR is the slope of the first-order relativistic energy with bond length R.

A ground-state hydrogen-like ion with fixed point nuclear charge Z has the weak-field polarizability 9/(2Z⁴)·[1 − (28/27)(Z/c)²] to first order in (Z/c)²; this expression is taken as given. In the polarizability theorem, s is Z and k is the speed of light c.

In a static field F along z, with lengths in units of 1/Z and energies in units of Z², the electron's potential energy is V = −1/r + f·z, where f = F/Z³ and r is the distance from the nucleus. On the downhill half-axis z = −r, this is −1/r − f·r.
-/

open Real

namespace RelativisticBondShiftPolarizabilityShiftAnd

/-- For a positive force constant k and a positive relativistic energy slope g, the bond energy k·y²/2 + g·y is stationary at the displacement y = −g/k. -/
theorem bond_energy_stationary_at_relativistic_shift (k g : ℝ) (hk : 0 < k) (hg : 0 < g) :
    deriv (fun y ↦ k * y ^ 2 / 2 + g * y) ((-g) / k) = 0 := by
  have hder : HasDerivAt (fun y ↦ k * y ^ 2 / 2 + g * y) _ ((-g) / k) :=
    ((((hasDerivAt_id' _).fun_pow 2).const_mul k).div_const 2).fun_add ((hasDerivAt_id' _).const_mul g)
  rw [hder.deriv]
  grind

/-- The nonrelativistic polarizability 9/(2Z⁴) times the relative correction −(28/27)(Z/c)² equals −14/(3c²Z²), where Z is written s and c is written k. -/
theorem absolute_relativistic_polarizability_shift (s k : ℝ) (hs : 0 < s) (hk : 0 < k) :
    9 / (2 * s ^ 4) * ((-28) / 27) * (s / k) ^ 2 = (-14) / (3 * k ^ 2 * s ^ 2) := by
  field_simp
  ring

/-- For a scaled field f > 0, the potential energy −1/r − f·r along the downhill half-axis is stationary at r = 1/√f. -/
theorem axial_potential_stationary_at_inverse_sqrt_field (f : ℝ) (hf : 0 < f) :
    deriv (fun r ↦ (-1) / r - f * r) (1 / √f) = 0 := by
  have hder : HasDerivAt (fun r ↦ (-1) / r - f * r) _ (1 / √f) :=
    ((hasDerivAt_const _ (-1)).fun_div (hasDerivAt_id' _) (by positivity)).fun_sub ((hasDerivAt_id' _).const_mul f)
  rw [hder.deriv]
  grind

/-- For a scaled field f > 0, the potential energy −1/r − f·r at r = 1/√f equals −2√f. -/
theorem axial_potential_value_at_stationary_point (f : ℝ) (hf : 0 < f) :
    (-1) / (1 / √f) - f * (1 / √f) = (-2) * √f := by
  field_simp
  rw [Real.sq_sqrt (by positivity)]
  ring

end RelativisticBondShiftPolarizabilityShiftAnd
